import Mathlib

/-!
# Alternating terrace widths in step-flow growth on a vicinal wurtzite surface

On a vicinal wurtzite surface, straight, non-interacting steps one bilayer high alternate downhill: step A, terrace 1 (width wa), step B, terrace 2 (width wb), with period Ls. Each terrace receives the flux Fs (bilayers per unit time). Constant fractions fa (terrace 1) and fb (terrace 2) feed its ascending (uphill) step, the rest its descending step. The biases are ga=2fa−1 and gb=2fb−1, with sum Gs. The downhill step velocities are vAs and vBs; sol is terrace 1's width at time ts, and w0 its initial width.

For quasi-static diffusion (coefficient Ds) on a terrace of width ls, u(xs) denotes the adatom coverage above equilibrium at distance xs from the ascending step. The attachment lengths (Ds over the attachment coefficient) are du at the ascending and dd at the descending step; ffull is the width-dependent fraction feeding the ascending step.
-/

open Real

namespace AlternatingTerraceWidthsInStepFlow

/-- The velocity of step B minus that of step A, which is the rate at which terrace 1 widens, equals Fs·(gb·wb − ga·wa). -/
theorem step_velocity_difference (fa fb wa wb Fs ga gb vAs vBs : ℝ) (hfa : 0 < fa) (hfb : 0 < fb) (hwa : 0 < wa)
    (hwb : 0 < wb) (hFs : 0 < Fs) (ega : ga = 2 * fa - 1) (egb : gb = 2 * fb - 1)
    (evAs : vAs = Fs * (fa * wa + (1 - fb) * wb))
    (evBs : vBs = Fs * (fb * wb + (1 - fa) * wa)) :
    vBs - vAs = Fs * (gb * wb - ga * wa) := by
  subst evBs evAs egb ega
  ring

/-- The velocities of steps A and B add up to the flux times the period wa + wb. -/
theorem step_velocity_sum (fa fb wa wb Fs vAs vBs : ℝ) (hfa : 0 < fa) (hfb : 0 < fb) (hwa : 0 < wa) (hwb : 0 < wb)
    (hFs : 0 < Fs) (evAs : vAs = Fs * (fa * wa + (1 - fb) * wb))
    (evBs : vBs = Fs * (fb * wb + (1 - fa) * wa)) :
    vAs + vBs = Fs * (wa + wb) := by
  subst evBs evAs
  ring

/-- For Gs ≠ 0, the velocity of step A at the steady widths wa = gb·Ls/Gs and wb = ga·Ls/Gs is Fs·Ls/2. -/
theorem step_a_velocity_at_steady_widths (fa fb Ls Fs ga gb Gs : ℝ) (hfa : 0 < fa) (hfb : 0 < fb) (hLs : 0 < Ls) (hFs : 0 < Fs)
    (hne : Gs ≠ 0) (ega : ga = 2 * fa - 1) (egb : gb = 2 * fb - 1) (eGs : Gs = ga + gb) :
    Fs * (fa * (gb * Ls / Gs) + (1 - fb) * (ga * Ls / Gs)) = Fs * Ls / 2 := by
  subst eGs egb ega
  grind

/-- For Gs ≠ 0, the velocity of step B at the steady widths wa = gb·Ls/Gs and wb = ga·Ls/Gs is Fs·Ls/2. -/
theorem step_b_velocity_at_steady_widths (fa fb Ls Fs ga gb Gs : ℝ) (hfa : 0 < fa) (hfb : 0 < fb) (hLs : 0 < Ls) (hFs : 0 < Fs)
    (hne : Gs ≠ 0) (ega : ga = 2 * fa - 1) (egb : gb = 2 * fb - 1) (eGs : Gs = ga + gb) :
    Fs * (fb * (ga * Ls / Gs) + (1 - fa) * (gb * Ls / Gs)) = Fs * Ls / 2 := by
  subst eGs egb ega
  grind

/-- The sum of the two biases equals 2(fa + fb − 1). -/
theorem bias_sum_in_terms_of_fractions (fa fb ga gb Gs : ℝ) (hfa : 0 < fa) (hfb : 0 < fb) (ega : ga = 2 * fa - 1)
    (egb : gb = 2 * fb - 1) (eGs : Gs = ga + gb) :
    Gs = 2 * (fa + fb - 1) := by
  subst eGs egb ega
  ring

/-- For Gs ≠ 0, the width sol = gb·Ls/Gs + (w0 − gb·Ls/Gs)·exp(−Gs·Fs·ts) has a time derivative equal to the velocity of step B minus that of step A, both taken at the widths sol and Ls − sol. -/
theorem exponential_width_solves_equation_of_motion (fa fb Ls Fs ts w0 ga gb Gs sol : ℝ) (hfa : 0 < fa) (hfb : 0 < fb) (hLs : 0 < Ls)
    (hFs : 0 < Fs) (hts : 0 < ts) (hw0 : 0 < w0) (hne : Gs ≠ 0)
    (hne1 : 2 * fa - 1 + (2 * fb - 1) ≠ 0) (ega : ga = 2 * fa - 1) (egb : gb = 2 * fb - 1)
    (eGs : Gs = ga + gb)
    (esol : sol = gb * Ls / Gs + (w0 - gb * Ls / Gs) * exp ((-Gs) * Fs * ts)) :
    deriv (fun ts ↦ (2 * fb - 1) * Ls / (2 * fa - 1 + (2 * fb - 1)) + (w0 - (2 * fb - 1) * Ls / (2 * fa - 1 + (2 * fb - 1))) * exp ((-(2 * fa - 1 + (2 * fb - 1))) * Fs * ts)) ts = Fs * (fb * (Ls - sol) + (1 - fa) * sol) - Fs * (fa * sol + (1 - fb) * (Ls - sol)) := by
  subst esol eGs egb ega
  have hder : HasDerivAt (fun ts ↦ (2 * fb - 1) * Ls / (2 * fa - 1 + (2 * fb - 1)) + (w0 - (2 * fb - 1) * Ls / (2 * fa - 1 + (2 * fb - 1))) * exp ((-(2 * fa - 1 + (2 * fb - 1))) * Fs * ts)) _ ts :=
    (((hasDerivAt_id' _).const_mul ((-(2 * fa - 1 + (2 * fb - 1))) * Fs)).exp.const_mul (w0 - (2 * fb - 1) * Ls / (2 * fa - 1 + (2 * fb - 1)))).const_add ((2 * fb - 1) * Ls / (2 * fa - 1 + (2 * fb - 1)))
  rw [hder.deriv]
  field_simp
  ring

/-- When the sum of the biases is nonzero, the exponential expression for the width of terrace 1 equals w0 at time zero. -/
theorem exponential_width_initial_value (fa fb Ls Fs w0 : ℝ) (hfa : 0 < fa) (hfb : 0 < fb) (hLs : 0 < Ls) (hFs : 0 < Fs)
    (hw0 : 0 < w0) (hne : 2 * fa - 1 + (2 * fb - 1) ≠ 0) :
    (2 * fb - 1) * Ls / (2 * fa - 1 + (2 * fb - 1)) + (w0 - (2 * fb - 1) * Ls / (2 * fa - 1 + (2 * fb - 1))) * exp ((-(2 * fa - 1 + (2 * fb - 1))) * Fs * 0) = w0 := by
  norm_num

/-- With the steady width ratio r = gb/ga, the bias of terrace 1 equals Gs/(1 + r), provided ga and 1 + r are nonzero. -/
theorem first_bias_from_bias_sum_and_width_ratio (fa fb ga gb Gs : ℝ) (hfa : 0 < fa) (hfb : 0 < fb) (hne : 1 + gb / ga ≠ 0)
    (hne1 : ga ≠ 0) (ega : ga = 2 * fa - 1) (egb : gb = 2 * fb - 1) (eGs : Gs = ga + gb) :
    Gs / (1 + gb / ga) = ga := by
  subst eGs egb ega
  grind

/-- The coverage profile u(xs) = (Fs/Ds)·[f·ls·(xs + du) − xs²/2], with f = (dd + ls/2)/(ls + du + dd), satisfies the attachment condition u(0) = du·u′(0) at the ascending step. -/
theorem coverage_meets_ascending_step_boundary_condition (Fs Ds du dd ls : ℝ) (hFs : 0 < Fs) (hDs : 0 < Ds) (hdu : 0 < du) (hdd : 0 < dd)
    (hls : 0 < ls) :
    Fs / Ds * ((dd + ls / 2) / (ls + du + dd) * ls * (0 + du) - 0 ^ 2 / 2) = du * deriv (fun xs ↦ Fs / Ds * ((dd + ls / 2) / (ls + du + dd) * ls * (xs + du) - xs ^ 2 / 2)) 0 := by
  have hder : HasDerivAt (fun xs ↦ Fs / Ds * ((dd + ls / 2) / (ls + du + dd) * ls * (xs + du) - xs ^ 2 / 2)) _ 0 :=
    ((((hasDerivAt_id' _).add_const du).const_mul ((dd + ls / 2) / (ls + du + dd) * ls)).fun_sub (((hasDerivAt_id' _).fun_pow 2).div_const 2)).const_mul (Fs / Ds)
  rw [hder.deriv]
  ring

/-- The coverage profile u(xs) = (Fs/Ds)·[f·ls·(xs + du) − xs²/2], with f = (dd + ls/2)/(ls + du + dd), satisfies the attachment condition u(ls) = −dd·u′(ls) at the descending step. -/
theorem coverage_meets_descending_step_boundary_condition (Fs Ds du dd ls : ℝ) (hFs : 0 < Fs) (hDs : 0 < Ds) (hdu : 0 < du) (hdd : 0 < dd)
    (hls : 0 < ls) :
    Fs / Ds * ((dd + ls / 2) / (ls + du + dd) * ls * (ls + du) - ls ^ 2 / 2) = (-dd) * deriv (fun xs ↦ Fs / Ds * ((dd + ls / 2) / (ls + du + dd) * ls * (xs + du) - xs ^ 2 / 2)) ls := by
  have hder : HasDerivAt (fun xs ↦ Fs / Ds * ((dd + ls / 2) / (ls + du + dd) * ls * (xs + du) - xs ^ 2 / 2)) _ ls :=
    ((((hasDerivAt_id' _).add_const du).const_mul ((dd + ls / 2) / (ls + du + dd) * ls)).fun_sub (((hasDerivAt_id' _).fun_pow 2).div_const 2)).const_mul (Fs / Ds)
  rw [hder.deriv]
  field_simp
  ring

/-- For the coverage profile u(xs) = (Fs/Ds)·[ffull·ls·(xs + du) − xs²/2], with ffull = (dd + ls/2)/(ls + du + dd), the current Ds·u′(0) into the ascending step is the fraction ffull of the deposition rate Fs·ls on the terrace. -/
theorem current_into_ascending_step (Fs Ds du dd ls ffull : ℝ) (hFs : 0 < Fs) (hDs : 0 < Ds) (hdu : 0 < du) (hdd : 0 < dd)
    (hls : 0 < ls) (effull : ffull = (dd + ls / 2) / (ls + du + dd)) :
    Ds * deriv (fun xs ↦ Fs / Ds * ((dd + ls / 2) / (ls + du + dd) * ls * (xs + du) - xs ^ 2 / 2)) 0 = ffull * Fs * ls := by
  subst effull
  have hder : HasDerivAt (fun xs ↦ Fs / Ds * ((dd + ls / 2) / (ls + du + dd) * ls * (xs + du) - xs ^ 2 / 2)) _ 0 :=
    ((((hasDerivAt_id' _).add_const du).const_mul ((dd + ls / 2) / (ls + du + dd) * ls)).fun_sub (((hasDerivAt_id' _).fun_pow 2).div_const 2)).const_mul (Fs / Ds)
  rw [hder.deriv]
  field_simp
  ring

/-- For the fraction ffull = (dd + ls/2)/(ls + du + dd), the uphill bias 2·ffull − 1 equals (dd − du)/(ls + du + dd). -/
theorem bias_from_attachment_lengths (du dd ls ffull : ℝ) (hdu : 0 < du) (hdd : 0 < dd) (hls : 0 < ls)
    (effull : ffull = (dd + ls / 2) / (ls + du + dd)) :
    2 * ffull - 1 = (dd - du) / (ls + du + dd) := by
  subst effull
  field_simp
  ring

end AlternatingTerraceWidthsInStepFlow
